import Mathlib

/-!
# Elastic energy and formation barrier of {105}-faceted Ge huts on Si(001)

A flat, linearly elastic Ge film on Si(001), with cubic stiffness constants c11 and c12, has in-plane strain −f; q is an added strain along both in-plane axes. Part of the film rearranges into a hut with four {105} facets of slope t = tan θ = 1/5, base width w, base length L ≥ w and aspect ratio r = L/w. With constant surface energies γ₁₀₅ and γ₀₀₁ and no edge energy, the energy change is

ΔE = G·w·L − eta·u·V, with hut volume V = t·w²(3L−w)/12.

Here G = γ₁₀₅/cos θ − γ₀₀₁, taken positive, is the excess surface energy per base area, u is the flat film's elastic energy density, and eta, in (0,1], is the released elastic energy divided by u·V. For growth at fixed r, the substrate is a uniform elastic half-space, making eta constant.
-/

open Real

namespace ElasticEnergyAndFormationBarrierOf

/-- With in-plane strains −f and the free-surface normal strain 2·c12·f/c11, the elastic energy density of the cubic film equals M·f², where M = c11 + c12 − 2·c12²/c11 is the biaxial modulus. -/
theorem flat_film_elastic_energy_density (f c11 c12 : ℝ) (hf : 0 < f) (hc11 : 0 < c11) (hc12 : 0 < c12) :
    c11 * (2 * f ^ 2 + (2 * c12 * f / c11) ^ 2) / 2 + c12 * (f ^ 2 - 2 * f * (2 * c12 * f / c11)) = (c11 + c12 - 2 * c12 ^ 2 / c11) * f ^ 2 := by
  field_simp
  ring

/-- With both in-plane strains equal to q − f and the normal strain held at 2·c12·f/c11, the derivative of the elastic energy density with respect to q at q = 0 is −2·M·f, where M is the biaxial modulus. -/
theorem energy_density_derivative_under_in_plane_expansion (f c11 c12 : ℝ) (hf : 0 < f) (hc11 : 0 < c11) (hc12 : 0 < c12) :
    deriv (fun q ↦ c11 * (2 * (q - f) ^ 2 + (2 * c12 * f / c11) ^ 2) / 2 + c12 * ((q - f) ^ 2 + 4 * (q - f) * c12 * f / c11)) 0 = (-2) * (c11 + c12 - 2 * c12 ^ 2 / c11) * f := by
  have hder : HasDerivAt (fun q ↦ c11 * (2 * (q - f) ^ 2 + (2 * c12 * f / c11) ^ 2) / 2 + c12 * ((q - f) ^ 2 + 4 * (q - f) * c12 * f / c11)) _ 0 :=
    (((((((hasDerivAt_id' _).sub_const f).fun_pow 2).const_mul 2).add_const ((2 * c12 * f / c11) ^ 2)).const_mul c11).div_const 2).fun_add (((((hasDerivAt_id' _).sub_const f).fun_pow 2).fun_add ((((((hasDerivAt_id' _).sub_const f).const_mul 4).mul_const c12).mul_const f).div_const c11)).const_mul c12)
  rw [hder.deriv]
  ring

/-- With full strain relief (eta = 1), the energy change at the width w₀ = 4G/(u·t) equals E₀ = 16G³/(3u²t²), whatever the length L. -/
theorem full_relief_energy_at_width_w0_independent_of_length (L t G u : ℝ) (hL : 0 < L) (ht : 0 < t) (hG : 0 < G) (hu : 0 < u) :
    G * (4 * G / (u * t)) * L - u * t * (4 * G / (u * t)) ^ 2 * (3 * L - 4 * G / (u * t)) / 12 = 16 * G ^ 3 / (3 * u ^ 2 * t ^ 2) := by
  field_simp
  ring

/-- For L = r·w, the energy change is the surface term G·r·w² minus the elastic relief term eta·u·t·(3r − 1)·w³/12. -/
theorem hut_energy_at_fixed_aspect_ratio (w t G u eta r : ℝ) (hw : 0 < w) (ht : 0 < t) (hG : 0 < G) (hu : 0 < u) (heta : 0 < eta)
    (hr : 0 < r) :
    G * w * (r * w) - eta * u * t * w ^ 2 * (3 * (r * w) - w) / 12 = G * r * w ^ 2 - eta * u * t * (3 * r - 1) * w ^ 3 / 12 := by
  ring

/-- At aspect ratio r, the energy change evaluated at the critical width w* = 8G·r/[eta·u·t·(3r − 1)] equals ΔE* = 64G³r³/[3·eta²·u²t²(3r − 1)²]. -/
theorem hut_energy_at_critical_width (t G u eta r : ℝ) (ht : 0 < t) (hG : 0 < G) (hu : 0 < u) (heta : 0 < eta) (hr : 0 < r)
    (hne : eta * u * t * (3 * r - 1) ≠ 0)
    (hne1 : 3 * eta ^ 2 * u ^ 2 * t ^ 2 * (3 * r - 1) ^ 2 ≠ 0) :
    G * r * (8 * G * r / (eta * u * t * (3 * r - 1))) ^ 2 - eta * u * t * (3 * r - 1) * (8 * G * r / (eta * u * t * (3 * r - 1))) ^ 3 / 12 = 64 * G ^ 3 * r ^ 3 / (3 * eta ^ 2 * u ^ 2 * t ^ 2 * (3 * r - 1) ^ 2) := by
  field_simp
  ring

/-- The fixed-shape barrier expression ΔE* divided by the bound E₀ = 16G³/(3u²t²) equals 4r³/[eta²(3r − 1)²]. -/
theorem ratio_of_fixed_shape_barrier_to_barrier_bound (t G u eta r : ℝ) (ht : 0 < t) (hG : 0 < G) (hu : 0 < u) (heta : 0 < eta) (hr : 0 < r)
    (hne : 3 * eta ^ 2 * u ^ 2 * t ^ 2 * (3 * r - 1) ^ 2 ≠ 0)
    (hne1 : eta ^ 2 * (3 * r - 1) ^ 2 ≠ 0) :
    64 * G ^ 3 * r ^ 3 / (3 * eta ^ 2 * u ^ 2 * t ^ 2 * (3 * r - 1) ^ 2) / (16 * G ^ 3 / (3 * u ^ 2 * t ^ 2)) = 4 * r ^ 3 / (eta ^ 2 * (3 * r - 1) ^ 2) := by
  field_simp
  ring

/-- The numerator minus the denominator of the ratio ΔE*/E₀ at eta = 1, namely 4r³ − (3r − 1)², factors as (r − 1)²(4r − 1). -/
theorem barrier_ratio_numerator_minus_denominator_factorization (r : ℝ) (hr : 0 < r) :
    4 * r ^ 3 - (3 * r - 1) ^ 2 = (r - 1) ^ 2 * (4 * r - 1) := by
  ring

end ElasticEnergyAndFormationBarrierOf
